import Mathlib

/-!
# Etching under a fluorocarbon film: expansion coefficients of the clearing time and the selectivity

A fluorocarbon film of thickness h (initially h₀) covers a substrate etched to depth z, with dz/dt = R·exp(−h/L) and dh/dt = G−s·dz/dt. The bare etch rate R, attenuation length L, deposition rate G and film consumption per etched depth s are positive constants. Put t₀ = L/G and p = (sR/G)·exp(−h₀/L). The expressions below, derived from this model, are taken as given.

In the first theorem, w = G/(sR) and u = exp(h₀/L). For p > 1 the film clears at time t₀·ln((1−w)/(1−uw)).

In the second, w = t/t₀, u = (1−p_o)/2 and b = (1−p_n)/2, for oxide (o) and nitride (n) sharing G, L and h₀. Positive u and b mean that both etches eventually stop. With each depth expanded to second order in time, the selectivity z_o/z_n is (R_o/R_n)·(1−uw)/(1−bw).
-/

open Real

namespace EtchingUnderAFluorocarbonFilmExpansion

/-- For u > 0, the scaled clearing time ln((1−w)/(1−uw)) has derivative u − 1 with respect to w at w = 0. Its first-order coefficient in G/(sR) is thus exp(h₀/L) − 1. -/
theorem scaled_clearing_time_slope_at_zero_deposition (u : ℝ) (hu : 0 < u) (hne : 1 - u * 0 ≠ 0) :
    deriv (fun w ↦ log ((1 - w) / (1 - u * w))) 0 = u - 1 := by
  have hder : HasDerivAt (fun w ↦ log ((1 - w) / (1 - u * w))) _ 0 :=
    (((hasDerivAt_id' _).const_sub 1).fun_div (((hasDerivAt_id' _).const_mul u).const_sub 1) (by positivity)).log (by positivity)
  rw [hder.deriv]
  ring

/-- For positive u and b, the short-time selectivity factor (1−uw)/(1−bw) has derivative b − u, that is (p_o − p_n)/2, with respect to the scaled time w at w = 0. -/
theorem short_time_selectivity_factor_initial_slope (u b : ℝ) (hu : 0 < u) (hb : 0 < b) (hne : 1 - b * 0 ≠ 0) :
    deriv (fun w ↦ (1 - u * w) / (1 - b * w)) 0 = b - u := by
  have hder : HasDerivAt (fun w ↦ (1 - u * w) / (1 - b * w)) _ 0 :=
    (((hasDerivAt_id' _).const_mul u).const_sub 1).fun_div (((hasDerivAt_id' _).const_mul b).const_sub 1) (by positivity)
  rw [hder.deriv]
  ring

end EtchingUnderAFluorocarbonFilmExpansion
